import Mathlib

/-!
# Power in the unselected cells of a crossbar under V/2 and V/3 bias

A crossbar of memory cells has n rows, n columns and resistance-free wires. The selected row is at the applied voltage v, the selected column at 0. V/2 bias holds all other lines at v/2. V/3 bias holds the other rows at v/3 and the other columns at 2v/3. All cells share one odd current–voltage characteristic and dissipate voltage times current; ia is the cell current at v/2, and ib that at v/3.

With one cell selected, the unselected cells dissipate in total P₂ = (n − 1)·v·ia under V/2 bias and P₃ = (n² − 1)·(v/3)·ib under V/3 bias. In the last theorem, q columns are held at 0, so q cells of one row are selected. The theorems are algebraic identities for these counts and powers, with all variables positive reals.
-/

open Real

namespace PowerInTheUnselectedCellsOf

/-- The 2(n − 1) unselected cells in the selected row and column and the (n − 1)² cells off these lines add up to n² − 1. -/
theorem unselected_cell_count (n : ℝ) (hn : 0 < n) :
    2 * (n - 1) + (n - 1) ^ 2 = n ^ 2 - 1 := by
  ring

/-- The power of all unselected cells at voltage magnitude v/3, divided by the nonzero power of 2(n − 1) cells at v/2, is P₃/P₂ = (n + 1)/(3·ia/ib). -/
theorem power_ratio_from_current_ratio (n v ia ib : ℝ) (hn : 0 < n) (hv : 0 < v) (hia : 0 < ia) (hib : 0 < ib)
    (hne : 2 * (n - 1) * (v / 2) * ia ≠ 0) :
    (2 * (n - 1) + (n - 1) ^ 2) * (v / 3) * ib / (2 * (n - 1) * (v / 2) * ia) = (n + 1) / (3 * ia / ib) := by
  grind

/-- For ohmic cells, with the common conductance cancelled and P₂ nonzero, the ratio P₃/P₂ is 2(n + 1)/9, independent of v. -/
theorem ohmic_power_ratio (n v : ℝ) (hn : 0 < n) (hv : 0 < v) (hne : (n - 1) * v * (v / 2) ≠ 0) :
    (n ^ 2 - 1) * (v / 3) * (v / 3) / ((n - 1) * v * (v / 2)) = 2 * (n + 1) / 9 := by
  grind

/-- For n ≠ 1, the factor (2n − 1)/(n − 1) by which P₂ changes when the side of the array is doubled equals 2 + 1/(n − 1). -/
theorem half_bias_power_factor_on_doubling_side (n : ℝ) (hn : 0 < n) (hne : n - 1 ≠ 0) :
    (2 * n - 1) / (n - 1) = 2 + 1 / (n - 1) := by
  field_simp
  ring

/-- For n ≠ 1, the factor ((2n)² − 1)/(n² − 1) by which P₃ changes when the side of the array is doubled equals 4 + 3/(n² − 1). -/
theorem third_bias_power_factor_on_doubling_side (n : ℝ) (hn : 0 < n) (hne : n ^ 2 - 1 ≠ 0) :
    ((2 * n) ^ 2 - 1) / (n ^ 2 - 1) = 4 + 3 / (n ^ 2 - 1) := by
  field_simp
  ring

/-- The factor (2n + 1)/(n + 1) by which P₃/P₂ changes when the side of the array is doubled equals 2 − 1/(n + 1). -/
theorem power_ratio_factor_on_doubling_side (n : ℝ) (hn : 0 < n) :
    (2 * n + 1) / (n + 1) = 2 - 1 / (n + 1) := by
  field_simp
  ring

/-- Under V/2 bias with q cells selected in one row, the number of cells at v/2, counted as q + 1 lines of n − 1 cells less the q − 1 additional selected cells, equals n + q(n − 2). -/
theorem half_biased_cell_count_with_several_selected (n q : ℝ) (hn : 0 < n) (hq : 0 < q) :
    (q + 1) * (n - 1) - (q - 1) = n + q * (n - 2) := by
  ring

end PowerInTheUnselectedCellsOf
